import Mathlib

/-!
# Logical effort trade-off in an asymmetric NAND2 gate

A two-input NAND gate has two series n-channel transistors (inputs a, b; widths wa, wb) and two parallel p-channel transistors (width wp each). In the switch model, a transistor of width w has gate capacitance Cs·w and on-resistance Rs/w (n-channel) or mu·Rs/w (p-channel). The gate is matched with strength k: the pull-down path and each p-channel transistor have resistance Rs/k. Transistor b takes the fraction s of the pull-down resistance, transistor a the fraction 1−s.

An input's logical effort is its capacitance times the path resistance, divided by taus = (1+mu)·Rs·Cs, the same product for a matched inverter. The efforts of a and b are ga and gb as functions of s, and gax and gbx as functions of the width ratio x = wa/wb = s/(1−s). gsym is either input's effort in the symmetric gate (s = 1/2).
-/

open Real

namespace LogicalEffortTradeOffInAn

/-- With widths wa = k/(1−s), wb = k/s and wp = mu·k, the two n-channel transistors in series have the same resistance as one p-channel transistor. -/
theorem pull_down_resistance_eq_pull_up_resistance (s mu k Rs wa wb wp : ℝ) (hs : 0 < s) (hmu : 0 < mu) (hk : 0 < k) (hRs : 0 < Rs)
    (hne : 1 - s ≠ 0) (hne1 : wa ≠ 0) (ewa : wa = k / (1 - s)) (ewb : wb = k / s)
    (ewp : wp = mu * k) :
    Rs / wa + Rs / wb = mu * Rs / wp := by
  subst ewp ewb ewa
  field_simp
  ring

/-- For the matched widths, the pull-down resistance times the capacitance Cs·(wa+wp) of input a, divided by taus, equals ga = (1/(1−s) + mu)/(1+mu). -/
theorem logical_effort_of_input_a (s mu k Rs Cs ga taus wa wb wp : ℝ) (hs : 0 < s) (hmu : 0 < mu) (hk : 0 < k)
    (hRs : 0 < Rs) (hCs : 0 < Cs) (hne : 1 - s ≠ 0) (hne1 : wa ≠ 0)
    (ega : ga = (1 / (1 - s) + mu) / (1 + mu)) (etaus : taus = (1 + mu) * Rs * Cs)
    (ewa : wa = k / (1 - s)) (ewb : wb = k / s) (ewp : wp = mu * k) :
    (Rs / wa + Rs / wb) * Cs * (wa + wp) / taus = ga := by
  subst ewp ewb ewa etaus ega
  field_simp
  ring

/-- For the matched widths, the pull-down resistance times the capacitance Cs·(wb+wp) of input b, divided by taus, equals gb = (1/s + mu)/(1+mu). -/
theorem logical_effort_of_input_b (s mu k Rs Cs gb taus wa wb wp : ℝ) (hs : 0 < s) (hmu : 0 < mu) (hk : 0 < k)
    (hRs : 0 < Rs) (hCs : 0 < Cs) (hne : 1 - s ≠ 0) (hne1 : wa ≠ 0)
    (egb : gb = (1 / s + mu) / (1 + mu)) (etaus : taus = (1 + mu) * Rs * Cs)
    (ewa : wa = k / (1 - s)) (ewb : wb = k / s) (ewp : wp = mu * k) :
    (Rs / wa + Rs / wb) * Cs * (wb + wp) / taus = gb := by
  subst ewp ewb ewa etaus egb
  field_simp
  ring

/-- At s = 1/2 the logical effort of input a is gsym = (2+mu)/(1+mu). -/
theorem effort_a_in_symmetric_gate (mu gsym : ℝ) (hmu : 0 < mu) (egsym : gsym = (2 + mu) / (1 + mu)) :
    (1 / (1 - 1 / 2) + mu) / (1 + mu) = gsym := by
  subst egsym
  ring

/-- At s = 1/2 the logical effort of input b is gsym = (2+mu)/(1+mu). -/
theorem effort_b_in_symmetric_gate (mu gsym : ℝ) (hmu : 0 < mu) (egsym : gsym = (2 + mu) / (1 + mu)) :
    (1 / (1 / 2) + mu) / (1 + mu) = gsym := by
  subst egsym
  ring

/-- With s = x/(1+x), the logical effort of input a becomes 1 + x/(1+mu). -/
theorem effort_a_in_terms_of_width_ratio (mu x gax : ℝ) (hmu : 0 < mu) (hx : 0 < x) (hne : 1 - x / (1 + x) ≠ 0)
    (egax : gax = 1 + x / (1 + mu)) :
    (1 / (1 - x / (1 + x)) + mu) / (1 + mu) = gax := by
  subst egax
  field_simp
  ring

/-- With s = x/(1+x), the logical effort of input b becomes 1 + 1/((1+mu)·x). -/
theorem effort_b_in_terms_of_width_ratio (mu x gbx : ℝ) (hmu : 0 < mu) (hx : 0 < x) (egbx : gbx = 1 + 1 / ((1 + mu) * x)) :
    (1 / (x / (1 + x)) + mu) / (1 + mu) = gbx := by
  subst egbx
  field_simp
  ring

/-- The excesses of the two logical efforts over the inverter value 1 have the product 1/(1+mu)², independent of the resistance share s. -/
theorem product_of_excess_efforts_independent_of_share (s mu ga gb : ℝ) (hs : 0 < s) (hmu : 0 < mu) (hne : 1 - s ≠ 0)
    (ega : ga = (1 / (1 - s) + mu) / (1 + mu)) (egb : gb = (1 / s + mu) / (1 + mu)) :
    (ga - 1) * (gb - 1) = 1 / (1 + mu) ^ 2 := by
  subst egb ega
  field_simp
  ring

/-- The logical effort of the symmetric gate minus that of input a at width ratio x is (1−x)/(1+mu). -/
theorem effort_gain_of_input_a (mu x gax gsym : ℝ) (hmu : 0 < mu) (hx : 0 < x) (egax : gax = 1 + x / (1 + mu))
    (egsym : gsym = (2 + mu) / (1 + mu)) :
    gsym - gax = (1 - x) / (1 + mu) := by
  subst egsym egax
  field_simp
  ring

/-- The logical effort of input b at width ratio x minus that of the symmetric gate is (1−x)/((1+mu)·x). -/
theorem effort_loss_of_input_b (mu x gbx gsym : ℝ) (hmu : 0 < mu) (hx : 0 < x) (egbx : gbx = 1 + 1 / ((1 + mu) * x))
    (egsym : gsym = (2 + mu) / (1 + mu)) :
    gbx - gsym = (1 - x) / ((1 + mu) * x) := by
  subst egsym egbx
  field_simp
  ring

/-- At s = 1/3, relative to the symmetric gate, the logical effort of input b rises by twice as much as that of input a falls. -/
theorem loss_is_twice_gain_at_one_third_share (mu : ℝ) (hmu : 0 < mu)
    (hne : (2 + mu) / (1 + mu) - (1 / (1 - 1 / 3) + mu) / (1 + mu) ≠ 0) :
    ((1 / (1 / 3) + mu) / (1 + mu) - (2 + mu) / (1 + mu)) / ((2 + mu) / (1 + mu) - (1 / (1 - 1 / 3) + mu) / (1 + mu)) = 2 := by
  field_simp
  ring

/-- The reduction in the logical effort of input a, as a fraction of the symmetric gate's effort, is (1−x)/(2+mu). -/
theorem fractional_effort_gain_of_input_a (mu x gax gsym : ℝ) (hmu : 0 < mu) (hx : 0 < x) (egax : gax = 1 + x / (1 + mu))
    (egsym : gsym = (2 + mu) / (1 + mu)) :
    (gsym - gax) / gsym = (1 - x) / (2 + mu) := by
  subst egsym egax
  field_simp
  ring

end LogicalEffortTradeOffInAn
